import Mathlib

/-!
# Fermi–Dirac occupations with final-state rejection: pair balance and the phonon factor

A homogeneous, field-free electron gas exchanges energy with a lattice at temperature T. An attempted transition is accepted with probability one minus the mean occupation of the final state. The bare rates obey detailed balance: the rate from state a to state b is K·exp(xa), with K symmetric in the two states.

The variables xa, xb and x are electron energies measured from the band edge and divided by k_BT. The variable y = μ/k_BT is the reduced Fermi level, and w = ħω/k_BT is the reduced phonon energy. The theorems take xa, xb, x and w positive. In the comments, f(x) = 1/(exp(x − y) + 1) is the Fermi–Dirac occupation and N = 1/(exp(w) − 1) is the phonon occupation. Both theorems are algebraic identities for these functions.
-/

open Real

namespace FermiDiracOccupationsWithFinalState

/-- Fermi–Dirac occupations with a common Fermi level satisfy exp(xa)·f(xa)·[1 − f(xb)] = exp(xb)·f(xb)·[1 − f(xa)]. The two sides are the accepted fluxes from a to b and from b to a, without their common factor K. -/
theorem fermi_dirac_pair_balance (xa xb y : ℝ) (hxa : 0 < xa) (hxb : 0 < xb) :
    exp xa / (exp (xa - y) + 1) * (1 - 1 / (exp (xb - y) + 1)) = exp xb / (exp (xb - y) + 1) * (1 - 1 / (exp (xa - y) + 1)) := by
  simp only [Real.exp_add, Real.exp_sub, Real.exp_neg]
  field_simp
  ring

/-- For two levels one phonon energy apart, the probability that the lower is empty times the occupation of the upper equals the phonon occupation times the difference of their occupations: [1 − f(x)]·f(x + w) = N·[f(x) − f(x + w)]. -/
theorem emission_factor_eq_phonon_occupation_mul_occupation_difference (x w y : ℝ) (hx : 0 < x) (hw : 0 < w) (hne : exp w - 1 ≠ 0) :
    (1 - 1 / (exp (x - y) + 1)) / (exp (x + w - y) + 1) = (1 / (exp (x - y) + 1) - 1 / (exp (x + w - y) + 1)) / (exp w - 1) := by
  simp only [Real.exp_add, Real.exp_sub, Real.exp_neg]
  field_simp
  ring

end FermiDiracOccupationsWithFinalState
